import Mathlib

/-!
# Screened ion–ion pair potential in a simple metal

Ions of charge Ze in an electron gas act through a local pseudopotential w(q) = −Z v(q) M(q), with v(q) = 4πe²/q² (Gaussian units). To second order in w, the pair potential is Φ(q) = Z²v + χw². In the random-phase approximation χ = χ₀/ε and ε = 1 − vχ₀. The free-electron response is χ₀ = −DF(x), where D is the density of states at the Fermi level, F the Lindhard function and x = q/(2k_F). In real space, Φ(r) = (Z²e²/r)(2/π)∫₀^∞ g(x) sin(2k_F r x) dx, with g = (1 − M² + M²/ε)/x and ε = 1 + λF/x².

In both theorems mm is M. In the first, zz is Z, vv is v(q) and pp is −χ₀ = DF. In the second, pp is F(x) itself and ll is λ = 1/(πk_F a₀), with a₀ the Bohr radius. All variables, including mm, are assumed positive.
-/

open Real

namespace ScreenedIonIonPairPotentialIn

/-- For positive Z, v, M and −χ₀, the direct ion repulsion Z²v plus the electron-mediated term (χ₀/ε)(ZvM)² equals Z²v(1 − M² + M²/ε), where ε = 1 − vχ₀. -/
theorem pair_potential_eq_coulomb_times_screening_factor (vv pp mm zz : ℝ) (hvv : 0 < vv) (hpp : 0 < pp) (hmm : 0 < mm) (hzz : 0 < zz) :
    zz ^ 2 * vv + (-pp) / (1 + vv * pp) * (zz * vv * mm) ^ 2 = zz ^ 2 * vv * (1 - mm ^ 2 + mm ^ 2 / (1 + vv * pp)) := by
  field_simp
  ring

/-- For positive x, F, M and λ, the function g = (1 − M²)/x + xM²/(x² + λF) equals the direct-repulsion term 1/x minus the electronic term λFM²/(x(x² + λF)). -/
theorem sine_transform_integrand_splits_into_direct_and_electronic_parts (x pp mm ll : ℝ) (hx : 0 < x) (hpp : 0 < pp) (hmm : 0 < mm) (hll : 0 < ll) :
    (1 - mm ^ 2) / x + x * mm ^ 2 / (x ^ 2 + ll * pp) = 1 / x - ll * pp * mm ^ 2 / (x * (x ^ 2 + ll * pp)) := by
  field_simp
  ring

end ScreenedIonIonPairPotentialIn
